import Mathlib

/-!
# Group index and linear chirp of a Gaussian pulse in a dispersive medium

A plane-wave light pulse crosses a transparent, linear dielectric. Harmonic fields vary as exp(−iωt).

For the group index, w is the angular frequency in units where the vacuum speed of light is 1, and L = 2π/w is the vacuum wavelength. The refractive index is given the sample form n(L) = 1 + p/L² + r·L³ with positive coefficients p and r.

For the chirp, the pulse enters as an unchirped Gaussian, and the wavenumber k(ω) is taken to second order about the carrier. tau0 is the half-width at which the entering field envelope has fallen to e^(−1/2) of its peak. S = β₂z/tau0² is the scaled distance, with path length z and β₂ = d²k/dω² at the carrier; here S > 0. y is the time since the pulse centre passed the position z.
-/

open Real

namespace GroupIndexAndLinearChirpOf

/-- For the sample index n(L) = 1 + p/L² + r·L³, the group index d(w·n)/dw equals n − L·dn/dL at the vacuum wavelength L = 2π/w. -/
theorem group_index_eq_index_sub_wavelength_mul_deriv (p r w : ℝ) (hp : 0 < p) (hr : 0 < r) (hw : 0 < w) :
    deriv (fun w ↦ w * (1 + p / (2 * π / w) ^ 2 + r * (2 * π / w) ^ 3)) w = 1 + p / (2 * π / w) ^ 2 + r * (2 * π / w) ^ 3 - 2 * π / w * deriv (fun L ↦ 1 + p / L ^ 2 + r * L ^ 3) (2 * π / w) := by
  have hder1 : HasDerivAt (fun w ↦ w * (1 + p / (2 * π / w) ^ 2 + r * (2 * π / w) ^ 3)) _ w :=
    (hasDerivAt_id' _).fun_mul ((((hasDerivAt_const _ p).fun_div (((hasDerivAt_const _ (2 * π)).fun_div (hasDerivAt_id' _) (by positivity)).fun_pow 2) (by positivity)).const_add 1).fun_add ((((hasDerivAt_const _ (2 * π)).fun_div (hasDerivAt_id' _) (by positivity)).fun_pow 3).const_mul r))
  have hder2 : HasDerivAt (fun L ↦ 1 + p / L ^ 2 + r * L ^ 3) _ (2 * π / w) :=
    (((hasDerivAt_const _ p).fun_div ((hasDerivAt_id' _).fun_pow 2) (by positivity)).const_add 1).fun_add (((hasDerivAt_id' _).fun_pow 3).const_mul r)
  rw [hder1.deriv, hder2.deriv]
  field_simp
  ring

/-- The envelope phase arctan(S)/2 − S·y²/(2·tau0²·(1 + S²)) gives a shift of the instantaneous angular frequency from the carrier, minus the derivative of this phase with respect to y, equal to S·y/(tau0²·(1 + S²)). -/
theorem frequency_shift_of_chirped_gaussian_pulse (y tau0 S : ℝ) (hy : 0 < y) (htau0 : 0 < tau0) (hS : 0 < S) :
    -deriv (fun y ↦ arctan S / 2 - S * y ^ 2 / (2 * tau0 ^ 2 * (1 + S ^ 2))) y = S * y / (tau0 ^ 2 * (1 + S ^ 2)) := by
  have hder : HasDerivAt (fun y ↦ arctan S / 2 - S * y ^ 2 / (2 * tau0 ^ 2 * (1 + S ^ 2))) _ y :=
    ((((hasDerivAt_id' _).fun_pow 2).const_mul S).div_const (2 * tau0 ^ 2 * (1 + S ^ 2))).const_sub (arctan S / 2)
  rw [hder.deriv]
  field_simp
  ring

end GroupIndexAndLinearChirpOf
